import Mathlib

/-!
# Conflicts among mutually conflicting features on two lithography masks

In double patterning, the features of a layout are divided between two masks. Here every two features lie too close together to share a mask without conflict, and each pair on the same mask counts as one conflict. Of n features in total, k are on the first mask and n − k on the second.

For an odd number of features, written 2g + 1, the smallest possible number of conflicts is g². A linear programme that allows fractional mask assignments and fractional pair costs, but requires the costs around every odd cycle of conflicts to sum to at least 1, has the minimum (2g + 1)(2g)/6. Both minima are taken as given. The integrality gap is the true minimum divided by the relaxed one. The variables k, n and g are treated as real numbers.
-/

open Real

namespace ConflictsAmongMutuallyConflictingFeaturesOn

/-- The number of conflicts with k features on one mask and n − k on the other equals (k − n/2)² plus n(n − 2)/4, a term that does not depend on k. -/
theorem conflict_count_eq_square_add_const (k n : ℝ) (hn : 0 < n) :
    k * (k - 1) / 2 + (n - k) * (n - k - 1) / 2 = (k - n / 2) ^ 2 + n * (n - 2) / 4 := by
  ring

/-- For 2g + 1 mutually conflicting features, the ratio of the true minimum g² to the relaxed minimum (2g + 1)(2g)/6 is 3g/(2g + 1). -/
theorem integrality_gap_of_odd_feature_count (g : ℝ) (hg : 0 < g) :
    g ^ 2 / ((2 * g + 1) * (2 * g) / 6) = 3 * g / (2 * g + 1) := by
  field_simp
  ring

end ConflictsAmongMutuallyConflictingFeaturesOn
